import Mathlib

/-!
# Energy of a correlated trial function for a two-electron ion

Two nonrelativistic electrons move around a fixed nucleus of charge Zs > 0, in atomic units. The singlet trial function is (1 + gm·ζ·r₁₂)·exp[−ζ(r₁ + r₂)], with scale parameter ζ, correlation parameter gm > 0, electron–nucleus distances r₁, r₂ and electron separation r₁₂.

At ζ = 1, and divided by the squared norm of exp[−(r₁ + r₂)], Sn is the squared norm of the trial function, Tk its kinetic energy integral, Pn its integral of 1/r₁ + 1/r₂, and Jr its integral of 1/r₁₂. Their polynomial forms in gm are taken as premises. Integration by parts expresses the kinetic integral as Pn − Sn + gm².

With Lz = Zs·Pn − Jr, the energy expectation value is (ζ²·Tk − ζ·Lz)/Sn. The symbol ered denotes −Lz²/(4·Tk·Sn).
-/

open Real

namespace EnergyOfACorrelatedTrialFunction

/-- The attraction polynomial Pn minus the norm polynomial Sn plus gm² equals the kinetic polynomial Tk = 1 + 25·gm/8 + 4·gm². -/
theorem kinetic_polynomial_from_attraction_and_norm (gm Pn Sn Tk : ℝ) (hgm : 0 < gm) (ePn : Pn = 2 + 15 * gm / 2 + 9 * gm ^ 2)
    (eSn : Sn = 1 + 35 * gm / 8 + 6 * gm ^ 2) (eTk : Tk = 1 + 25 * gm / 8 + 4 * gm ^ 2) :
    Pn - Sn + gm ^ 2 = Tk := by
  subst eTk eSn ePn
  ring

/-- At the scale parameter ζ = Lz/(2·Tk), the trial energy (ζ²·Tk − ζ·Lz)/Sn equals ered = −Lz²/(4·Tk·Sn). -/
theorem trial_energy_at_scale_lz_over_two_tk (gm Zs Jr Pn Lz Tk Sn ered : ℝ) (hgm : 0 < gm) (hZs : 0 < Zs)
    (eJr : Jr = 5 / 8 + 2 * gm + 35 * gm ^ 2 / 16) (ePn : Pn = 2 + 15 * gm / 2 + 9 * gm ^ 2)
    (eLz : Lz = Zs * Pn - Jr) (eTk : Tk = 1 + 25 * gm / 8 + 4 * gm ^ 2)
    (eSn : Sn = 1 + 35 * gm / 8 + 6 * gm ^ 2) (eered : ered = (-Lz ^ 2) / (4 * Tk * Sn)) :
    ((Lz / (2 * Tk)) ^ 2 * (1 + 25 * gm / 8 + 4 * gm ^ 2) - Lz / (2 * Tk) * (Zs * (2 + 15 * gm / 2 + 9 * gm ^ 2) - (5 / 8 + 2 * gm + 35 * gm ^ 2 / 16))) / (1 + 35 * gm / 8 + 6 * gm ^ 2) = ered := by
  subst eered eSn eTk eLz ePn eJr
  field_simp
  ring

end EnergyOfACorrelatedTrialFunction
